import Mathlib

/-!
# Junction capacitance of a p⁺n varactor and the effect of a parallel pad

A silicon p⁺n varactor is under reverse bias v, counted positive, with built-in voltage vb. Its n side is uniformly doped with fully ionised donors of density nd. The depletion approximation holds, depletion on the p⁺ side is neglected, and the whole applied bias change appears across the junction. The elementary charge is q, the absolute permittivity of silicon es, the junction area ar, and the depletion width at bias v is wv = √(2·es·(vb + v)/(q·nd)). The junction capacitance at bias v is cv = kk/√(vb + v), where the constant kk stands for ar·√(q·es·nd/2). A probe pad adds a bias-independent capacitance cpad in parallel with the junction. The doping density inferred from a capacitance–voltage curve is inversely proportional to the slope of 1/C² against bias, where C is the capacitance used.
-/

open Real

namespace JunctionCapacitanceOfAPN

/-- For the square-root dependence of depletion width on bias, the derivative of the depletion charge magnitude with respect to reverse bias equals the permittivity times the junction area divided by the depletion width. -/
theorem junction_capacitance_eq_permittivity_mul_area_div_width (q nd es ar v vb wv : ℝ) (hq : 0 < q) (hnd : 0 < nd) (hes : 0 < es) (har : 0 < ar)
    (hv : 0 < v) (hvb : 0 < vb) (ewv : wv = √(2 * es * (vb + v) / (q * nd))) :
    q * nd * ar * deriv (fun v ↦ √(2 * es * (vb + v) / (q * nd))) v = es * ar / wv := by
  subst ewv
  have hder : HasDerivAt (fun v ↦ √(2 * es * (vb + v) / (q * nd))) _ v :=
    ((((hasDerivAt_id' _).const_add vb).const_mul (2 * es)).div_const (q * nd)).sqrt (by positivity)
  rw [hder.deriv]
  field_simp

/-- The slope of 1/C² against bias for the junction alone, divided by the slope for the junction with the pad in parallel, equals (1 + cpad/cv)³, provided the slope with the pad is nonzero. -/
theorem inverse_square_capacitance_slope_ratio_with_pad (v vb kk cpad cv : ℝ) (hv : 0 < v) (hvb : 0 < vb) (hkk : 0 < kk) (hcpad : 0 < cpad)
    (hne : deriv (fun v ↦ 1 / (kk / √(vb + v) + cpad) ^ 2) v ≠ 0) (ecv : cv = kk / √(vb + v)) :
    deriv (fun v ↦ 1 / (kk / √(vb + v)) ^ 2) v / deriv (fun v ↦ 1 / (kk / √(vb + v) + cpad) ^ 2) v = (1 + cpad / cv) ^ 3 := by
  subst ecv
  have hder1 : HasDerivAt (fun v ↦ 1 / (kk / √(vb + v)) ^ 2) _ v :=
    (hasDerivAt_const _ 1).fun_div (((hasDerivAt_const _ kk).fun_div (((hasDerivAt_id' _).const_add vb).sqrt (by positivity)) (by positivity)).fun_pow 2) (by positivity)
  have hder2 : HasDerivAt (fun v ↦ 1 / (kk / √(vb + v) + cpad) ^ 2) _ v :=
    (hasDerivAt_const _ 1).fun_div ((((hasDerivAt_const _ kk).fun_div (((hasDerivAt_id' _).const_add vb).sqrt (by positivity)) (by positivity)).add_const cpad).fun_pow 2) (by positivity)
  rw [hder1.deriv, hder2.deriv]
  field_simp
  ring

end JunctionCapacitanceOfAPN
